import Mathlib

/-!
# Squeezing a thin metal strip between two wafers: flow pressure and force in the slab model

A metal strip of width Ws and thickness hs is squeezed slowly between rigid parallel wafers, in plane strain with free sides. The metal is incompressible, rigid and perfectly plastic, with shear yield stress ks; each wafer resists sideways flow with shear stress ms·ks. In the slab model, stresses are uniform through the thickness, and vertical pressure exceeds horizontal stress by 2·ks (compression positive).

The following formulas are taken as given. At distance x from the middle, the pressure is 2·ks·(1 + ms·(Ws/2 − x)/hs). Its mean is pbar = 2·ks·(1 + aa), with drag parameter aa = ms·Ws/(4·hs); fs = aa/(1 + aa) is drag's share of pbar. A change multiplies aa by lam; pbar and fs denote starting values. Thinning to sr·hs widens the strip to Ws/sr. The force needed for flow is mean pressure times width times the fixed length.
-/

open Real

namespace SqueezingAThinMetalStripBetween

/-- For x > 0, the thickness times the derivative of the pressure with respect to x equals −2·ms·ks, balancing the drag of the two wafers. -/
theorem pressure_gradient_balances_wafer_drag (x Ws hs ks ms : ℝ) (hx : 0 < x) (hWs : 0 < Ws) (hhs : 0 < hs) (hks : 0 < ks)
    (hms : 0 < ms) :
    hs * deriv (fun x ↦ 2 * ks * (1 + ms * (Ws / 2 - x) / hs)) x = (-2) * ms * ks := by
  have hder : HasDerivAt (fun x ↦ 2 * ks * (1 + ms * (Ws / 2 - x) / hs)) _ x :=
    (((((hasDerivAt_id' _).const_sub (Ws / 2)).const_mul ms).div_const hs).const_add 1).const_mul (2 * ks)
  rw [hder.deriv]
  field_simp

/-- At the free edge x = Ws/2, the pressure equals 2·ks, twice the shear yield stress. -/
theorem pressure_at_free_edge (Ws hs ks ms : ℝ) (hWs : 0 < Ws) (hhs : 0 < hs) (hks : 0 < ks) (hms : 0 < ms) :
    2 * ks * (1 + ms * (Ws / 2 - Ws / 2) / hs) = 2 * ks := by
  ring

/-- When the drag parameter aa is multiplied by lam, the ratio of mean pressures (1 + lam·aa)/(1 + aa) equals 1 plus the starting drag share aa/(1 + aa) times (lam − 1). -/
theorem pressure_ratio_of_scaled_drag_parameter (lam aa : ℝ) (hlam : 0 < lam) (haa : 0 < aa) :
    (1 + lam * aa) / (1 + aa) = 1 + aa / (1 + aa) * (lam - 1) := by
  field_simp
  ring

/-- Multiplying the width by lam multiplies the mean pressure by 1 + fs·(lam − 1). -/
theorem pressure_ratio_of_scaled_width (Ws hs ks ms lam fs pbar : ℝ) (hWs : 0 < Ws) (hhs : 0 < hs) (hks : 0 < ks) (hms : 0 < ms)
    (hlam : 0 < lam) (efs : fs = ms * Ws / (4 * hs) / (1 + ms * Ws / (4 * hs)))
    (epbar : pbar = 2 * ks * (1 + ms * Ws / (4 * hs))) :
    2 * ks * (1 + ms * (lam * Ws) / (4 * hs)) / pbar = 1 + fs * (lam - 1) := by
  subst epbar efs
  field_simp
  ring

/-- Dividing the thickness by lam multiplies the mean pressure by 1 + fs·(lam − 1). -/
theorem pressure_ratio_of_divided_thickness (Ws hs ks ms lam fs pbar : ℝ) (hWs : 0 < Ws) (hhs : 0 < hs) (hks : 0 < ks) (hms : 0 < ms)
    (hlam : 0 < lam) (efs : fs = ms * Ws / (4 * hs) / (1 + ms * Ws / (4 * hs)))
    (epbar : pbar = 2 * ks * (1 + ms * Ws / (4 * hs))) :
    2 * ks * (1 + ms * Ws / (4 * (hs / lam))) / pbar = 1 + fs * (lam - 1) := by
  subst epbar efs
  field_simp
  ring

/-- Doubling both the width and the thickness leaves the mean pressure unchanged. -/
theorem pressure_unchanged_by_doubling_width_and_thickness (Ws hs ks ms pbar : ℝ) (hWs : 0 < Ws) (hhs : 0 < hs) (hks : 0 < ks) (hms : 0 < ms)
    (epbar : pbar = 2 * ks * (1 + ms * Ws / (4 * hs))) :
    2 * ks * (1 + ms * (2 * Ws) / (4 * (2 * hs))) = pbar := by
  subst epbar
  ring

/-- Halving the shear yield stress at fixed shape and friction factor ms halves the mean pressure. -/
theorem halving_yield_stress_halves_pressure (Ws hs ks ms pbar : ℝ) (hWs : 0 < Ws) (hhs : 0 < hs) (hks : 0 < ks) (hms : 0 < ms)
    (epbar : pbar = 2 * ks * (1 + ms * Ws / (4 * hs))) :
    2 * (ks / 2) * (1 + ms * Ws / (4 * hs)) = pbar / 2 := by
  subst epbar
  ring

/-- Multiplying the friction factor ms by lam multiplies the mean pressure by 1 + fs·(lam − 1). -/
theorem pressure_ratio_of_scaled_friction_factor (Ws hs ks ms lam fs pbar : ℝ) (hWs : 0 < Ws) (hhs : 0 < hs) (hks : 0 < ks) (hms : 0 < ms)
    (hlam : 0 < lam) (efs : fs = ms * Ws / (4 * hs) / (1 + ms * Ws / (4 * hs)))
    (epbar : pbar = 2 * ks * (1 + ms * Ws / (4 * hs))) :
    2 * ks * (1 + lam * ms * Ws / (4 * hs)) / pbar = 1 + fs * (lam - 1) := by
  subst epbar efs
  field_simp
  ring

/-- For a strip thinned to sr·hs and widened to Ws/sr, the force needed for flow is (1 − fs)/sr + fs/sr³ times its starting value. -/
theorem force_ratio_after_thinning_at_constant_volume (Ws hs ks ms sr fs pbar : ℝ) (hWs : 0 < Ws) (hhs : 0 < hs) (hks : 0 < ks) (hms : 0 < ms)
    (hsr : 0 < sr) (efs : fs = ms * Ws / (4 * hs) / (1 + ms * Ws / (4 * hs)))
    (epbar : pbar = 2 * ks * (1 + ms * Ws / (4 * hs))) :
    2 * ks * (1 + ms * (Ws / sr) / (4 * (sr * hs))) * (Ws / sr) / (pbar * Ws) = (1 - fs) / sr + fs / sr ^ 3 := by
  subst epbar efs
  field_simp
  ring

/-- The derivative of the force ratio (1 − fs)/sr + fs/sr³ with respect to the thickness ratio sr is −(1 − fs)/sr² − 3·fs/sr⁴. -/
theorem derivative_of_force_ratio_in_thickness_ratio (Ws hs ms sr fs : ℝ) (hWs : 0 < Ws) (hhs : 0 < hs) (hms : 0 < ms) (hsr : 0 < sr)
    (efs : fs = ms * Ws / (4 * hs) / (1 + ms * Ws / (4 * hs))) :
    deriv (fun sr ↦ (1 - ms * Ws / (4 * hs) / (1 + ms * Ws / (4 * hs))) / sr + ms * Ws / (4 * hs) / (1 + ms * Ws / (4 * hs)) / sr ^ 3) sr = (-(1 - fs)) / sr ^ 2 - 3 * fs / sr ^ 4 := by
  subst efs
  have hder : HasDerivAt (fun sr ↦ (1 - ms * Ws / (4 * hs) / (1 + ms * Ws / (4 * hs))) / sr + ms * Ws / (4 * hs) / (1 + ms * Ws / (4 * hs)) / sr ^ 3) _ sr :=
    ((hasDerivAt_const _ (1 - ms * Ws / (4 * hs) / (1 + ms * Ws / (4 * hs)))).fun_div (hasDerivAt_id' _) (by positivity)).fun_add ((hasDerivAt_const _ (ms * Ws / (4 * hs) / (1 + ms * Ws / (4 * hs)))).fun_div ((hasDerivAt_id' _).fun_pow 3) (by positivity))
  rw [hder.deriv]
  field_simp
  ring

end SqueezingAThinMetalStripBetween
